import Mathlib

/-!
# Light emission and absorption between two bands of an intermediate-band solar cell

In an intermediate-band solar cell, light is absorbed and emitted between a lower and an upper electronic state in different bands. Each band has a Fermi distribution at the cell temperature Tₐ with its own quasi-Fermi level. Absorption and emission share one rate coefficient A, and emission includes a spontaneous part.

The lower and upper states have energies e1 and e2, quasi-Fermi levels m1 and m2 (all four in units of kTₐ), and electron occupancies o1 and o2. For a light mode, x is the distance along its path, u its occupancy at x = 0, nz its occupancy at x, and s the occupancy at which emission balances absorption. The net absorption coefficient is q = A(o1 − o2), taken as positive.
-/

open Real

namespace LightEmissionAndAbsorptionBetweenTwo

/-- For Fermi occupancies o1 and o2, the mode occupancy at which emission balances absorption, o2(1 − o1)/(o1 − o2), equals a Bose–Einstein occupancy. Its exponent is the photon energy e2 − e1 minus the quasi-Fermi separation m2 − m1. -/
theorem balance_occupancy_eq_bose_einstein_with_quasi_fermi_separation (e1 e2 m1 m2 o1 o2 : ℝ) (hne : o1 - o2 ≠ 0) (hne1 : exp (e2 - e1 - (m2 - m1)) - 1 ≠ 0)
    (eo1 : o1 = 1 / (exp (e1 - m1) + 1)) (eo2 : o2 = 1 / (exp (e2 - m2) + 1)) :
    o2 * (1 - o1) / (o1 - o2) = 1 / (exp (e2 - e1 - (m2 - m1)) - 1) := by
  subst eo2 eo1
  simp only [Real.exp_add, Real.exp_sub, Real.exp_neg]
  field_simp
  ring

/-- The mode occupancy u·exp(−qx) + s(1 − exp(−qx)) has the derivative q(s − nz) with respect to the path length x. -/
theorem exponential_mode_occupancy_satisfies_rate_equation (u s q x nz : ℝ) (hu : 0 < u) (hs : 0 < s) (hq : 0 < q) (hx : 0 < x)
    (enz : nz = u * exp ((-q) * x) + s * (1 - exp ((-q) * x))) :
    deriv (fun x ↦ u * exp ((-q) * x) + s * (1 - exp ((-q) * x))) x = q * (s - nz) := by
  subst enz
  have hder : HasDerivAt (fun x ↦ u * exp ((-q) * x) + s * (1 - exp ((-q) * x))) _ x :=
    (((hasDerivAt_id' _).const_mul (-q)).exp.const_mul u).fun_add ((((hasDerivAt_id' _).const_mul (-q)).exp.const_sub 1).const_mul s)
  rw [hder.deriv]
  ring

end LightEmissionAndAbsorptionBetweenTwo
